import Mathlib

/-!
# Ornstein–Uhlenbeck dephasing of a Cooper-pair box: the displacement equation in free decay and Hahn echo

The frequency of a Cooper-pair box fluctuates by ξ, a stationary Ornstein–Uhlenbeck noise with relaxation rate G and variance v. At running time ts the phase accumulates at the rate y·ξ. In free decay y = +1. In a Hahn echo of total duration t, an instantaneous π pulse at t/2 switches y from +1 to −1. The coherence, resolved by the value of ξ, obeys a stochastic Liouville equation. This is solved by a Gaussian proportional to exp(−(ξ + i·b)²/(2v)), whose imaginary displacement b satisfies db/dts = v·y − G·b. That equation is taken as given, and the theorems check explicit expressions against it. Here b1 is the displacement in free decay or before the pulse, and b2 is the displacement after the pulse. Derivatives are with respect to ts, and G, v, t and ts are positive.
-/

open Real

namespace OrnsteinUhlenbeckDephasingOfACooper

/-- The displacement b1 = (v/G)·(1 − exp(−G·ts)) for free decay, or before the echo pulse, satisfies db1/dts = v − G·b1, the displacement equation with y = +1. -/
theorem displacement_before_pulse_solves_relaxation_equation (ts G v b1 : ℝ) (hts : 0 < ts) (hG : 0 < G) (hv : 0 < v)
    (eb1 : b1 = v / G * (1 - exp ((-G) * ts))) :
    deriv (fun ts ↦ v / G * (1 - exp ((-G) * ts))) ts = v - G * b1 := by
  subst eb1
  have hder : HasDerivAt (fun ts ↦ v / G * (1 - exp ((-G) * ts))) _ ts :=
    (((hasDerivAt_id' _).const_mul (-G)).exp.const_sub 1).const_mul (v / G)
  rw [hder.deriv]
  field_simp
  ring

/-- The displacement b2 = (v/G)·[−1 + (2 − exp(−G·t/2))·exp(−G·(ts − t/2))] after the echo pulse satisfies db2/dts = −v − G·b2 at fixed t, the displacement equation with y = −1. -/
theorem displacement_after_pulse_solves_relaxation_equation (t ts G v b2 : ℝ) (ht : 0 < t) (hts : 0 < ts) (hG : 0 < G) (hv : 0 < v)
    (eb2 : b2 = v / G * ((-1) + (2 - exp ((-G) * t / 2)) * exp ((-G) * (ts - t / 2)))) :
    deriv (fun ts ↦ v / G * ((-1) + (2 - exp ((-G) * t / 2)) * exp ((-G) * (ts - t / 2)))) ts = (-v) - G * b2 := by
  subst eb2
  have hder : HasDerivAt (fun ts ↦ v / G * ((-1) + (2 - exp ((-G) * t / 2)) * exp ((-G) * (ts - t / 2)))) _ ts :=
    (((((hasDerivAt_id' _).sub_const (t / 2)).const_mul (-G)).exp.const_mul (2 - exp ((-G) * t / 2))).const_add (-1)).const_mul (v / G)
  rw [hder.deriv]
  field_simp
  ring

end OrnsteinUhlenbeckDephasingOfACooper
